import Mathlib

/-!
# Polarizability of a linear rigid rotor: Stark coefficients, high-temperature series and the Langevin function

A linear rigid rotor with rotational constant B (an energy) and permanent dipole μ, at angle θ to a static field F, has Hamiltonian BĴ² − μF cos θ. Its field-free states have energy BJ(J+1), angular momentum quantum number J and projection M; the theorems treat J and M as positive reals. The squared matrix element of cos θ between (J−1,M) and (J,M) is c(J,M)² = (J²−M²)/(4J²−1). For J ≥ 1, second-order perturbation theory gives the Stark shift −αF²/2, with polarizability α = (μ²/B)[c(J+1,M)²/(J+1) − c(J,M)²/J].

For an ideal Boltzmann gas at temperature T, y = B/kT, where k is Boltzmann's constant. The field-free partition function q is the sum of f(x) = (2x+1)exp(−yx(x+1)) over x = 0, 1, 2, …. For a classical dipole, a = μF/kT, and sinh(a)/a is the average of the weight exp(a cos θ) over the sphere.
-/

open Real

namespace PolarizabilityOfALinearRigidRotor

/-- For positive J and M, the numerator of c(J+1,M)²/(J+1) − c(J,M)²/J over the common denominator J(J+1)(2J−1)(2J+1)(2J+3) factors as (2J+1)(3M² − J(J+1)). -/
theorem stark_polarizability_numerator_factors (J M : ℝ) (hJ : 0 < J) (hM : 0 < M) :
    ((J + 1) ^ 2 - M ^ 2) * J * (2 * J - 1) - (J ^ 2 - M ^ 2) * (J + 1) * (2 * J + 3) = (2 * J + 1) * (3 * M ^ 2 - J * (J + 1)) := by
  ring

/-- For positive J and M and nonzero denominators, the contributions of the levels J+1 and J−1 to the polarizability of the state (J,M), in units of μ²/B, combine to (3M² − J(J+1))/(J(J+1)(2J−1)(2J+3)). -/
theorem stark_polarizability_terms_combine (J M : ℝ) (hJ : 0 < J) (hM : 0 < M) (hne : (4 * (J + 1) ^ 2 - 1) * (J + 1) ≠ 0)
    (hne1 : (4 * J ^ 2 - 1) * J ≠ 0) (hne2 : J * (J + 1) * (2 * J - 1) * (2 * J + 3) ≠ 0) :
    ((J + 1) ^ 2 - M ^ 2) / ((4 * (J + 1) ^ 2 - 1) * (J + 1)) - (J ^ 2 - M ^ 2) / ((4 * J ^ 2 - 1) * J) = (3 * M ^ 2 - J * (J + 1)) / (J * (J + 1) * (2 * J - 1) * (2 * J + 3)) := by
  grind

/-- For y > 0, y times the Euler–Maclaurin terms 1/y + f(0)/2 − f′(0)/12 + f‴(0)/720 − f⁽⁵⁾(0)/30240 of the partition function equals 1 + y/3 + y²/15 + 4y³/315. The boundary values are inserted through order y², as 1, 2 − y, −12y + 12y² and 120y² respectively. -/
theorem partition_function_euler_maclaurin_terms_collected (y : ℝ) (hy : 0 < y) :
    y * (1 / y + 1 / 2 - (2 - y) / 12 + ((-12) * y + 12 * y ^ 2) / 720 - 120 * y ^ 2 / 30240) = 1 + y / 3 + y ^ 2 / 15 + 4 * y ^ 3 / 315 := by
  field_simp
  ring

/-- For a > 0, the derivative with respect to a of the logarithm of the classical orientational average sinh(a)/a is the Langevin function coth a − 1/a. -/
theorem deriv_log_orientational_average_eq_langevin (a : ℝ) (ha : 0 < a) :
    deriv (fun a ↦ log (sinh a / a)) a = cosh a / sinh a - 1 / a := by
  have hder : HasDerivAt (fun a ↦ log (sinh a / a)) _ a :=
    ((hasDerivAt_id' _).sinh.fun_div (hasDerivAt_id' _) (by positivity)).log (by positivity)
  rw [hder.deriv]
  field_simp

end PolarizabilityOfALinearRigidRotor
